import Mathlib

/-!
# Ratcheting of a metal pad under thermal cycling and steady shear

A thin metal pad on a thick substrate carries a steady shear stress a > 0 while the temperature cycles. The pad is isotropic, linear elastic and perfectly plastic, with von Mises yield strength yy, an associated flow rule and no normal stress out of plane. Strains are small, properties do not depend on temperature, and the pad yields in both senses in each cycle.

m is the biaxial modulus E/(1 − ν), with Young's modulus E and Poisson's ratio ν. th is the magnitude of the thermal mismatch strain between pad and substrate over the full temperature range. sig = √(yy² − 3a²) is the magnitude of the in-plane normal stress at yield. The dimensionless groups are t = √3·a/yy and q = m·th/(2·yy). g is the engineering plastic shear strain gained per cycle, divided by 8√3·yy/m.
-/

open Real

namespace RatchetingOfAMetalPadUnder

/-- The plastic shear strain per cycle, 12·(a/sig)·(th − 2·sig/m) with a, sig and th expressed through yy, m, t and q, equals 8√3·yy/m times g, where g = q·t/√(1 − t²) − t. -/
theorem shear_strain_per_cycle_eq_scale_mul_g (m yy q t g : ℝ) (hm : 0 < m) (hyy : 0 < yy) (hq : 0 < q) (ht : 0 < t)
    (hne : √(1 - t ^ 2) ≠ 0) (hne1 : yy * √(1 - t ^ 2) ≠ 0)
    (eg : g = q * t / √(1 - t ^ 2) - t) :
    12 * (t * yy / √3) / (yy * √(1 - t ^ 2)) * (2 * yy * q / m - 2 * yy * √(1 - t ^ 2) / m) = 8 * √3 * yy / m * g := by
  subst eg
  field_simp
  rw [Real.sq_sqrt (by positivity)]
  ring

/-- At fixed q, the derivative of the reduced shear strain per cycle q·t/√(1 − t²) − t with respect to t is q − 1 at t = 0. -/
theorem deriv_reduced_shear_strain_at_zero_shear (q : ℝ) (hq : 0 < q) (hne : √(1 - 0 ^ 2) ≠ 0) :
    deriv (fun t ↦ q * t / √(1 - t ^ 2) - t) 0 = q - 1 := by
  have hder : HasDerivAt (fun t ↦ q * t / √(1 - t ^ 2) - t) _ 0 :=
    (((hasDerivAt_id' _).const_mul q).fun_div ((((hasDerivAt_id' _).fun_pow 2).const_sub 1).sqrt (by positivity)) (by positivity)).fun_sub (hasDerivAt_id' _)
  rw [hder.deriv]
  ring

/-- At fixed a, sig and m, the derivative of the plastic shear strain per cycle with respect to th, multiplied by th and divided by that shear strain, is 1/(1 − 2·sig/(m·th)). -/
theorem relative_sensitivity_of_shear_strain_to_mismatch_strain (sig a m th : ℝ) (hsig : 0 < sig) (ha : 0 < a) (hm : 0 < m) (hth : 0 < th)
    (hne : 12 * a * (th / sig - 2 / m) ≠ 0) (hne1 : 1 - 2 * sig / (m * th) ≠ 0) :
    deriv (fun th ↦ 12 * a * (th / sig - 2 / m)) th * th / (12 * a * (th / sig - 2 / m)) = 1 / (1 - 2 * sig / (m * th)) := by
  have hder : HasDerivAt (fun th ↦ 12 * a * (th / sig - 2 / m)) _ th :=
    (((hasDerivAt_id' _).div_const sig).sub_const (2 / m)).const_mul (12 * a)
  rw [hder.deriv]
  field_simp

end RatchetingOfAMetalPadUnder
